import Mathlib

/-!
# Bake temperature and acid neutralisation in a chemically amplified resist

In a chemically amplified resist, deprotection during the bake depends only on the product k·t·Hʳ, with rate coefficient k, bake time t, acid concentration H and reaction order r in acid. The rate coefficient follows the Arrhenius law k = A·exp(−Es/(kb·tau)) with constant A, where Es is the activation energy per molecule, kb the Boltzmann constant and tau the absolute bake temperature. For acid proportional to dose, the temperature derivative of (ln k)/r is the first-order fractional dose equivalent per unit of temperature error.

In a resist with added base, z is the acid concentration produced by the exposure, proportional to the local exposure, and b is the uniform base concentration. The base neutralises acid completely before the bake, which leaves the acid concentration z − b when z > b.
-/

open Real

namespace BakeTemperatureAndAcidNeutralisationIn

/-- The Arrhenius exponent −Es/(kb·tau), divided by the reaction order r, has the derivative Es/(r·kb·tau²) with respect to the absolute bake temperature tau. -/
theorem deriv_arrhenius_exponent_div_reaction_order (r Es kb tau : ℝ) (hr : 0 < r) (hEs : 0 < Es) (hkb : 0 < kb) (htau : 0 < tau) :
    deriv (fun tau ↦ (-Es) / (kb * tau) / r) tau = Es / (r * kb * tau ^ 2) := by
  have hder : HasDerivAt (fun tau ↦ (-Es) / (kb * tau) / r) _ tau :=
    ((hasDerivAt_const _ (-Es)).fun_div ((hasDerivAt_id' _).const_mul kb) (by positivity)).div_const r
  rw [hder.deriv]
  field_simp
  ring

/-- The derivative of ln(z − b) with respect to z, multiplied by z, equals z/(z − b). This is the logarithmic sensitivity of the remaining acid concentration to the acid concentration produced by the exposure. -/
theorem log_sensitivity_of_acid_after_neutralisation (z b : ℝ) (hz : 0 < z) (hb : 0 < b) (hne : z - b ≠ 0) :
    z * deriv (fun z ↦ log (z - b)) z = z / (z - b) := by
  have hder : HasDerivAt (fun z ↦ log (z - b)) _ z :=
    ((hasDerivAt_id' _).sub_const b).log hne
  rw [hder.deriv]
  ring

end BakeTemperatureAndAcidNeutralisationIn
